import Mathlib

/-!
# Integrated dispersion and the dispersive wave of a soliton microcomb

A bright soliton circulates in a ring resonator. The mode number m counts modes from the pumped one, m = 0, grows with frequency, and is treated as a real variable. The angular mode frequencies are ω₀ + D1·m + D_int(m), where ω₀ is the pumped mode's frequency and D1 the mode spacing there. The integrated dispersion is assumed to end at third order: D_int(m) = D2·m²/2 + D3·m³/6. The coefficients D2 and D3 are the second and third derivatives of the angular mode frequency with respect to m at m = 0. With the pump detuning and the soliton's drift set to zero, D_int(m) is the frequency mismatch between mode m and the comb line driving it. The soliton radiates a dispersive wave resonantly at the nonzero root m* = −3·D2/D3. The theorems take D2 and D3 positive.
-/

open Real

namespace IntegratedDispersionAndTheDispersiveWave

/-- For positive m, D2 and D3, the integrated dispersion D2·m²/2 + D3·m³/6 factors as D3·m²·(m + 3·D2/D3)/6. -/
theorem integrated_dispersion_factorization (m D2 D3 : ℝ) (hm : 0 < m) (hD2 : 0 < D2) (hD3 : 0 < D3) :
    D2 * m ^ 2 / 2 + D3 * m ^ 3 / 6 = D3 * m ^ 2 * (m + 3 * D2 / D3) / 6 := by
  field_simp
  ring

/-- For positive D2 and D3, the integrated dispersion at m = −2·D2/D3, the point where the local mode spacing equals D1 again, has the value 2·D2³/(3·D3²). -/
theorem integrated_dispersion_at_equal_mode_spacing (D2 D3 : ℝ) (hD2 : 0 < D2) (hD3 : 0 < D3) :
    D2 * ((-2) * D2 / D3) ^ 2 / 2 + D3 * ((-2) * D2 / D3) ^ 3 / 6 = 2 * D2 ^ 3 / (3 * D3 ^ 2) := by
  field_simp
  ring

/-- For positive D2 and D3, the derivative of the integrated dispersion with respect to the mode number m, taken at m* = −3·D2/D3, equals −D2·m*/2. -/
theorem integrated_dispersion_slope_at_resonance (D2 D3 : ℝ) (hD2 : 0 < D2) (hD3 : 0 < D3) :
    deriv (fun m ↦ D2 * m ^ 2 / 2 + D3 * m ^ 3 / 6) ((-3) * D2 / D3) = (-D2) * ((-3) * D2 / D3) / 2 := by
  have hder : HasDerivAt (fun m ↦ D2 * m ^ 2 / 2 + D3 * m ^ 3 / 6) _ ((-3) * D2 / D3) :=
    ((((hasDerivAt_id' _).fun_pow 2).const_mul D2).div_const 2).fun_add ((((hasDerivAt_id' _).fun_pow 3).const_mul D3).div_const 6)
  rw [hder.deriv]
  grind

end IntegratedDispersionAndTheDispersiveWave
